import Mathlib

/-!
# Lorentz absorption band: line shape and sensitivity of the static permittivity to the half-height marks

A vibrational absorption band is modelled as one Lorentz mode, contributing S/(ν₀² − ν² − iγν) to the relative permittivity at wavenumber ν. Here ν₀ is the resonance wavenumber, γ the damping and S the strength. The imaginary part is ε₂ = Sγν/[(ν₀² − ν²)² + γ²ν²]. The product νε₂ has maximum G = S/γ and reaches half of it at the lower mark ν₋ and the upper mark ν₊. The band adds Δk = S/ν₀² = G(1/ν₋ − 1/ν₊) to the static permittivity. The expressions for ε₂ and Δk are taken as given.

In the line-shape theorem, n is ν, n0 is ν₀, g is γ and s is S. In the two derivative theorems, s is instead the maximum G, a is ν₋ and b is ν₊. All these variables are positive.
-/

open Real

namespace LorentzAbsorptionBandLineShapeAnd

/-- For a Lorentz mode, the product νε₂ equals (S/γ)/(1 + u²), where u = (ν − ν₀²/ν)/γ. -/
theorem wavenumber_times_loss_eq_lorentzian_in_u (n n0 g s : ℝ) (hn : 0 < n) (hn0 : 0 < n0) (hg : 0 < g) (hs : 0 < s)
    (hne : (n0 ^ 2 - n ^ 2) ^ 2 + g ^ 2 * n ^ 2 ≠ 0)
    (hne1 : 1 + ((n - n0 ^ 2 / n) / g) ^ 2 ≠ 0) :
    n * s * g * n / ((n0 ^ 2 - n ^ 2) ^ 2 + g ^ 2 * n ^ 2) = s / g / (1 + ((n - n0 ^ 2 / n) / g) ^ 2) := by
  field_simp
  ring

/-- At fixed G and ν₊, the derivative of Δk = G(1/ν₋ − 1/ν₊) with respect to the lower half-height mark ν₋ is −G/ν₋². -/
theorem static_contribution_deriv_lower_mark (s a b : ℝ) (hs : 0 < s) (ha : 0 < a) (hb : 0 < b) :
    deriv (fun a ↦ s * (1 / a - 1 / b)) a = (-s) / a ^ 2 := by
  have hder : HasDerivAt (fun a ↦ s * (1 / a - 1 / b)) _ a :=
    (((hasDerivAt_const _ 1).fun_div (hasDerivAt_id' _) (by positivity)).sub_const (1 / b)).const_mul s
  rw [hder.deriv]
  ring

/-- At fixed G and ν₋, the derivative of Δk = G(1/ν₋ − 1/ν₊) with respect to the upper half-height mark ν₊ is G/ν₊². -/
theorem static_contribution_deriv_upper_mark (s a b : ℝ) (hs : 0 < s) (ha : 0 < a) (hb : 0 < b) :
    deriv (fun b ↦ s * (1 / a - 1 / b)) b = s / b ^ 2 := by
  have hder : HasDerivAt (fun b ↦ s * (1 / a - 1 / b)) _ b :=
    (((hasDerivAt_const _ 1).fun_div (hasDerivAt_id' _) (by positivity)).const_sub (1 / a)).const_mul s
  rw [hder.deriv]
  ring

end LorentzAbsorptionBandLineShapeAnd
